import Mathlib

/-!
# Radial etching of a buried copper layer from a circular access hole

Ferric chloride solution fills a circular hole of radius a and dissolves a thin copper layer between inert oxides, so a circular front moves outward. The premises are circular symmetry, liquid at rest, quasi-steady diffusion and a first-order reaction in ferric iron.

Here r is the front radius, x the distance from the hole axis, cb the fixed ferric iron concentration at the hole edge and Ds its diffusion coefficient. The rate constant k is a velocity: the consumption per unit front area is k times the local concentration. Ns is the ferric iron consumed per unit copper volume, and log is the natural logarithm.

The theorems take as given the model's concentration profile cb − G·log(x/a), with G = k·r·cb/(Ds + k·r·log(r/a)), and the time for the front to reach r, namely (Ns/cb)·[(r − a)/k + (r²·log(r/a)/2 − (r² − a²)/4)/Ds].
-/

open Real

namespace RadialEtchingOfABuriedCopper

/-- For the logarithmic concentration profile, the diffusive flux at the front, −Ds times the derivative with respect to x at x = r, equals k times the concentration there. -/
theorem diffusive_flux_equals_consumption_at_front (r a k Ds cb : ℝ) (hr : 0 < r) (ha : 0 < a) (hk : 0 < k) (hDs : 0 < Ds) (hcb : 0 < cb)
    (hne : Ds + k * r * log (r / a) ≠ 0) :
    (-Ds) * deriv (fun x ↦ cb - k * r * cb / (Ds + k * r * log (r / a)) * log (x / a)) r = k * (cb - k * r * cb / (Ds + k * r * log (r / a)) * log (r / a)) := by
  have hder : HasDerivAt (fun x ↦ cb - k * r * cb / (Ds + k * r * log (r / a)) * log (x / a)) _ r :=
    ((((hasDerivAt_id' _).div_const a).log (by positivity)).const_mul (k * r * cb / (Ds + k * r * log (r / a)))).const_sub cb
  rw [hder.deriv]
  field_simp
  ring

/-- At the front, the logarithmic profile gives the ferric iron concentration cb/(1 + k·r·log(r/a)/Ds). -/
theorem concentration_at_front (r a k Ds cb : ℝ) (hr : 0 < r) (ha : 0 < a) (hk : 0 < k) (hDs : 0 < Ds) (hcb : 0 < cb)
    (hne : Ds + k * r * log (r / a) ≠ 0) (hne1 : 1 + k * r * log (r / a) / Ds ≠ 0) :
    cb - k * r * cb / (Ds + k * r * log (r / a)) * log (r / a) = cb / (1 + k * r * log (r / a) / Ds) := by
  field_simp
  ring

/-- At fixed final radius r, the expression for the time to reach r has the derivative −(Ns/cb)·[1/k + (r² − a²)/(2·a·Ds)] with respect to the hole radius a. -/
theorem etch_time_derivative_wrt_hole_radius (r a k Ds Ns cb : ℝ) (hr : 0 < r) (ha : 0 < a) (hk : 0 < k) (hDs : 0 < Ds) (hNs : 0 < Ns)
    (hcb : 0 < cb) :
    deriv (fun a ↦ Ns / cb * ((r - a) / k + (r ^ 2 * log (r / a) / 2 - (r ^ 2 - a ^ 2) / 4) / Ds)) a = (-Ns) / cb * (1 / k + (r ^ 2 - a ^ 2) / (2 * a * Ds)) := by
  have hder : HasDerivAt (fun a ↦ Ns / cb * ((r - a) / k + (r ^ 2 * log (r / a) / 2 - (r ^ 2 - a ^ 2) / 4) / Ds)) _ a :=
    ((((hasDerivAt_id' _).const_sub r).div_const k).fun_add (((((((hasDerivAt_const _ r).fun_div (hasDerivAt_id' _) (by positivity)).log (by positivity)).const_mul (r ^ 2)).div_const 2).fun_sub ((((hasDerivAt_id' _).fun_pow 2).const_sub (r ^ 2)).div_const 4)).div_const Ds)).const_mul (Ns / cb)
  rw [hder.deriv]
  field_simp
  ring

end RadialEtchingOfABuriedCopper
